import Mathlib

/-!
# Buckling of a compressed elastic rod: clamped–pinned and clamped–free ends

A straight, uniform, linearly elastic rod of length L and bending stiffness B (Young's modulus times second moment of area) is compressed by a force P of fixed direction along its axis. It is inextensible and does not shear, and its slopes are small.

With one end clamped and the other pinned, the rod has bent equilibria where sin z − z cos z = 0, with z = L√(P/B) > 0.

With one end clamped and the other free, the buckling load is Pc = π²B/(2L)², and r = P/Pc is the load ratio. The unloaded, stress-free rod has a slight deflection in the shape of the first buckling mode, with amplitude a. Under load the total amplitude is a/(1 − r), and dd = a/(1 − r) − a is the part added by the load.
-/

open Real

namespace BucklingOfACompressedElasticRod

/-- The function sin z − z cos z, whose positive zeros give the bent equilibria of the clamped–pinned rod, has the derivative z sin z with respect to z. -/
theorem deriv_clamped_pinned_buckling_function (z : ℝ) (hz : 0 < z) :
    deriv (fun z ↦ sin z - z * cos z) z = z * sin z := by
  have hder : HasDerivAt (fun z ↦ sin z - z * cos z) _ z :=
    (hasDerivAt_id' _).sin.fun_sub ((hasDerivAt_id' _).fun_mul (hasDerivAt_id' _).cos)
  rw [hder.deriv]
  ring

/-- For the imperfect clamped–free rod, the deflection amplitude added by the load, divided by the load r·Pc, equals dd/Pc + a/Pc. This is a linear function of dd with slope 1/Pc. -/
theorem added_deflection_div_load_eq_linear (L B a r Pc dd : ℝ) (hL : 0 < L) (hB : 0 < B) (ha : 0 < a) (hr : 0 < r) (hne : 1 - r ≠ 0)
    (ePc : Pc = π ^ 2 * B / (2 * L) ^ 2) (edd : dd = a / (1 - r) - a) :
    dd / (r * Pc) = dd / Pc + a / Pc := by
  subst edd ePc
  field_simp
  ring

end BucklingOfACompressedElasticRod
